import Mathlib

/-!
# Arctangent switching law and Lorentzian log-time distribution in a ferroelectric film

A ferroelectric film under a constant applied field consists of many regions that switch independently, each with its own characteristic time τ. The distribution of log₁₀ τ is taken as a Lorentzian centred at log₁₀ t₁ with half-width w, in decades. It is broad enough that a region counts as switched once the elapsed time t exceeds its τ. The variable y is log₁₀(t/t₁).

The second theorem uses the Merz law τ = τ∞ exp(ea/E_loc), where ea is the activation field and τ∞ a common prefactor. The local field E_loc is the applied field ef plus a constant offset, which has a Lorentzian density over the area, centred at zero with half-width df. The symbol el is ln(τ/τ∞) = ea/E_loc, positive for regions that switch.
-/

open Real

namespace ArctangentSwitchingLawAndLorentzianLog

/-- The switched fraction 1/2 + arctan(y/w)/π has as its derivative with respect to y the Lorentzian of half-width w centred at y = 0. -/
theorem deriv_arctan_switched_fraction_eq_lorentzian (y w : ℝ) (hw : 0 < w) (hne : π * (y ^ 2 + w ^ 2) ≠ 0) :
    deriv (fun y ↦ 1 / 2 + arctan (y / w) / π) y = w / (π * (y ^ 2 + w ^ 2)) := by
  have hder : HasDerivAt (fun y ↦ 1 / 2 + arctan (y / w) / π) _ y :=
    (((hasDerivAt_id' _).div_const w).arctan.div_const π).const_add (1 / 2)
  rw [hder.deriv]
  field_simp
  ring

/-- The Lorentzian density of field offsets, taken at the offset ea/el − ef and multiplied by the conversion factor ea/el², equals a Lorentzian in el. Its centre is ef·ea/(ef² + df²) and its half-width is ea·df/(ef² + df²). -/
theorem lorentzian_field_density_eq_lorentzian_log_time_density (ea ef df el : ℝ) (hea : 0 < ea) (hef : 0 < ef) (hdf : 0 < df) (hel : 0 < el)
    (hne : (ea / el - ef) ^ 2 + df ^ 2 ≠ 0)
    (hne1 : π * ((el - ef * ea / (ef ^ 2 + df ^ 2)) ^ 2 + (ea * df / (ef ^ 2 + df ^ 2)) ^ 2) ≠ 0) :
    df / π / ((ea / el - ef) ^ 2 + df ^ 2) * ea / el ^ 2 = ea * df / (ef ^ 2 + df ^ 2) / (π * ((el - ef * ea / (ef ^ 2 + df ^ 2)) ^ 2 + (ea * df / (ef ^ 2 + df ^ 2)) ^ 2)) := by
  field_simp
  ring

end ArctangentSwitchingLawAndLorentzianLog
